import Mathlib

/-!
# Stress relaxation and dissipated energy in a sheared indium joint

An indium joint in uniform shear is in series with an elastic mount. The imposed displacement switches rapidly between 0 and Ds and is held constant during each dwell, where creep relaxes the stress. The joint has shear modulus Gs, height hs and area As; the mount has stiffness Ks, force per displacement. The effective modulus k of joint and mount together is given by 1/k = 1/Gs + As/(Ks·hs).

During a dwell, the stress changes at −k times the creep strain rate. This rate is B·τ for linear creep and B·τ³ for cubic creep, where τ is the shear stress and B the creep constant of the respective law. S is the stress at the start of the dwell, t the time since then, and tau1 and tau3 are the stresses at time t for linear and cubic creep. With complete relaxation, the energy dissipated per cycle and joint volume is k·(Ds/hs)².
-/

open Real

namespace StressRelaxationAndDissipatedEnergyIn

/-- For linear creep, the exponentially decaying stress S·exp(−k·B·t) has the time derivative −k·B·tau1. It thus satisfies the relaxation equation of the dwell. -/
theorem linear_creep_stress_relaxation_rate (k B S t tau1 : ℝ) (hk : 0 < k) (hB : 0 < B) (hS : 0 < S) (ht : 0 < t)
    (etau1 : tau1 = S * exp ((-k) * B * t)) :
    deriv (fun t ↦ S * exp ((-k) * B * t)) t = (-k) * B * tau1 := by
  subst etau1
  have hder : HasDerivAt (fun t ↦ S * exp ((-k) * B * t)) _ t :=
    ((hasDerivAt_id' _).const_mul ((-k) * B)).exp.const_mul S
  rw [hder.deriv]
  ring

/-- For cubic creep, the stress S/√(1 + 2·k·B·S²·t) has the time derivative −k·B·tau3³. It thus satisfies the relaxation equation of the dwell. -/
theorem cubic_creep_stress_relaxation_rate (k B S t tau3 : ℝ) (hk : 0 < k) (hB : 0 < B) (hS : 0 < S) (ht : 0 < t)
    (etau3 : tau3 = S / √(1 + 2 * k * B * S ^ 2 * t)) :
    deriv (fun t ↦ S / √(1 + 2 * k * B * S ^ 2 * t)) t = (-k) * B * tau3 ^ 3 := by
  subst etau3
  have hder : HasDerivAt (fun t ↦ S / √(1 + 2 * k * B * S ^ 2 * t)) _ t :=
    (hasDerivAt_const _ S).fun_div ((((hasDerivAt_id' _).const_mul (2 * k * B * S ^ 2)).const_add 1).sqrt (by positivity)) (by positivity)
  rw [hder.deriv]
  ring

/-- The dissipated energy density per cycle, written as Ds²/(hs·(hs/Gs + As/Ks)), equals the square of the imposed strain Ds/hs divided by the combined compliance 1/Gs + As/(Ks·hs). -/
theorem dissipated_energy_density_eq_strain_sq_div_compliance (Gs Ks As hs Ds : ℝ) (hGs : 0 < Gs) (hKs : 0 < Ks) (hAs : 0 < As) (hhs : 0 < hs)
    (hDs : 0 < Ds) :
    Ds ^ 2 / (hs * (hs / Gs + As / Ks)) = (Ds / hs) ^ 2 / (1 / Gs + As / (Ks * hs)) := by
  field_simp

end StressRelaxationAndDissipatedEnergyIn
